import Mathlib

/-!
# Free-molecular transmission through a diffusely scattering sphere with two ports

A hollow sphere has two flat circular ports, a and b, each made by cutting off a cap with a plane. The caps are disjoint, and some wall remains. Molecules fly in straight lines without meeting one another. They leave the wall from the point of impact by the cosine law, independently of their earlier path. They enter through a port evenly over its flat disc, also by the cosine law, and are gone once they cross a port outward.

Sg is the area of the full sphere, including the two removed caps. sa and sb are the curved areas of the caps removed at ports a and b. The flat areas of the ports are then sa·(1 − sa/Sg) and sb·(1 − sb/Sg).
-/

open Real

namespace FreeMolecularTransmissionThroughADiffusely

/-- The flat area of port a times the probability that a molecule entering there leaves through port b equals sa·sb/(sa + sb). The probability is written as the sum of direct passage and passage after one or more wall impacts. -/
theorem flat_area_mul_transmission_probability (Sg sa sb : ℝ) (hSg : 0 < Sg) (hsa : 0 < sa) (hsb : 0 < sb) (hne : Sg - sa ≠ 0) :
    sa * (1 - sa / Sg) * (sb / (Sg - sa) + (Sg - sa - sb) / (Sg - sa) * sb / (sa + sb)) = sa * sb / (sa + sb) := by
  field_simp
  ring

/-- The sum of the reciprocal flat areas of the two ports, minus the reciprocals of the sphere areas outside cap a and outside cap b, equals (sa + sb)/(sa·sb), the reciprocal of sa·sb/(sa + sb). -/
theorem reciprocal_transmitting_area_from_flat_areas (Sg sa sb : ℝ) (hSg : 0 < Sg) (hsa : 0 < sa) (hsb : 0 < sb)
    (hne : sa * (1 - sa / Sg) ≠ 0) (hne1 : sb * (1 - sb / Sg) ≠ 0) (hne2 : Sg - sa ≠ 0)
    (hne3 : Sg - sb ≠ 0) :
    1 / (sa * (1 - sa / Sg)) + 1 / (sb * (1 - sb / Sg)) - 1 / (Sg - sa) - 1 / (Sg - sb) = (sa + sb) / (sa * sb) := by
  field_simp
  ring

end FreeMolecularTransmissionThroughADiffusely
